import Mathlib

/-!
# Activation exponent of dislocation glide in a linear temperature profile

Dislocations glide from the growth interface into a crystal that is hottest at the interface. Their glide is thermally activated: at temperature T the speed is proportional to exp(−q/(b·T)), where q is the activation energy and b the Boltzmann constant. The stress is constant in space and time. The temperature is taken to fall linearly with the distance z from the interface, T = th − g·z, where th is the melting temperature and g > 0 is the temperature drop per unit length. The theorems concern the ratio q/(b·T), called the activation exponent here.
-/

open Real

namespace ActivationExponentOfDislocationGlideIn

/-- The activation exponent at distance z minus its value at the interface equals z·q·g/(b·th²) divided by 1 − g·z/th. -/
theorem activation_exponent_difference_from_interface (q g z b th : ℝ) (hq : 0 < q) (hg : 0 < g) (hz : 0 < z) (hb : 0 < b) (hth : 0 < th)
    (hne : b * (th - g * z) ≠ 0) (hne1 : 1 - g * z / th ≠ 0) :
    q / (b * (th - g * z)) - q / (b * th) = z * q * g / (b * th ^ 2) / (1 - g * z / th) := by
  grind

/-- At the interface, the derivative of the activation exponent with respect to the distance z is q·g/(b·th²). -/
theorem activation_exponent_slope_at_interface (q g b th : ℝ) (hq : 0 < q) (hg : 0 < g) (hb : 0 < b) (hth : 0 < th)
    (hne : b * (th - g * 0) ≠ 0) :
    deriv (fun z ↦ q / (b * (th - g * z))) 0 = q * g / (b * th ^ 2) := by
  have hder : HasDerivAt (fun z ↦ q / (b * (th - g * z))) _ 0 :=
    (hasDerivAt_const _ q).fun_div ((((hasDerivAt_id' _).const_mul g).const_sub th).const_mul b) (by positivity)
  rw [hder.deriv]
  grind

end ActivationExponentOfDislocationGlideIn
